import Mathlib

/-!
# Exponential gap closure under squeeze-film damping

A rigid disc electrode of area A is pulled towards a parallel fixed electrode by a constant voltage V. The gap h contains an insulating, incompressible Newtonian liquid of permittivity e1. Fringing fields, the liquid's inertia, and the disc's mass and suspension are neglected. The capacitance is e1·A/h, and the electrostatic force is the derivative of the stored energy e1·A·V²/(2h) with respect to h at fixed V; negative forces close the gap.

The thin film has damping coefficient B·(G/h)³, where G is the initial gap and B the coefficient at that gap. The time constant is T = 2·B·G³/(e1·A·V²), and hs = G·exp(−t/T) is the gap at time t. For this motion, the liquid's radial velocity averaged over the gap is r/(2T) at distance r from the axis. These physical relations are taken as given; the theorems verify calculus steps.
-/

open Real

namespace ExponentialGapClosureUnderSqueezeFilm

/-- At fixed voltage, the derivative of the stored energy e1·A·V²/(2h) with respect to the gap h is −e1·A·V²/(2h²), the electrostatic force on the disc. -/
theorem electrostatic_force_at_constant_voltage (h e1 A V : ℝ) (hh : 0 < h) (he1 : 0 < e1) (hA : 0 < A) (hV : 0 < V) :
    deriv (fun h ↦ e1 * A * V ^ 2 / (2 * h)) h = (-e1) * A * V ^ 2 / (2 * h ^ 2) := by
  have hder : HasDerivAt (fun h ↦ e1 * A * V ^ 2 / (2 * h)) _ h :=
    (hasDerivAt_const _ (e1 * A * V ^ 2)).fun_div ((hasDerivAt_id' _).const_mul 2) (by positivity)
  rw [hder.deriv]
  ring

/-- For the gap hs = G·exp(−t/T) at t > 0, the damping coefficient B·(G/hs)³ times the time derivative of the gap equals −(2·B·G³/T)/(2·hs²). This is the electrostatic force with e1·A·V² written as 2·B·G³/T. -/
theorem exponential_gap_satisfies_force_balance (B G T t hs : ℝ) (hB : 0 < B) (hG : 0 < G) (hT : 0 < T) (ht : 0 < t)
    (ehs : hs = G * exp ((-t) / T)) :
    B * (G / hs) ^ 3 * deriv (fun t ↦ G * exp ((-t) / T)) t = (-(2 * B * G ^ 3 / T)) / (2 * hs ^ 2) := by
  subst ehs
  have hder : HasDerivAt (fun t ↦ G * exp ((-t) / T)) _ t :=
    ((hasDerivAt_id' _).fun_neg.div_const T).exp.const_mul G
  rw [hder.deriv]
  field_simp

/-- The mean radial velocity r/(2T) times its derivative with respect to r, the convective acceleration of the mean flow, equals r/(4T²). -/
theorem convective_acceleration_of_mean_radial_flow (r T : ℝ) (hr : 0 < r) (hT : 0 < T) :
    r / (2 * T) * deriv (fun r ↦ r / (2 * T)) r = r / (4 * T ^ 2) := by
  have hder : HasDerivAt (fun r ↦ r / (2 * T)) _ r :=
    (hasDerivAt_id' _).div_const (2 * T)
  rw [hder.deriv]
  ring

end ExponentialGapClosureUnderSqueezeFilm
